import Mathlib

/-!
# Acoustic plasmon of two stacked electron channels: speed and continuum threshold

Two identical two-dimensional electron channels with parabolic bands lie a distance d apart in a uniform dielectric, at zero temperature, without scattering or tunnelling. Each has Fermi velocity v_F, Fermi wave number k_F and Thomas–Fermi wave number q_TF. At wave number q, the in-phase (optical) and antiphase (acoustic) plasmons have the dimensionless couplings V = (q_TF/q)(1 ± exp(−qd)), with the upper sign for the in-phase mode.

Two results of the random-phase approximation are taken as given. At long wavelengths the acoustic plasmon has the speed c, with (c/v_F)² = (1 + a)²/(1 + 2a), where a = q_TF·d is the limit of its coupling as q → 0. A mode lies above the particle–hole continuum when q/(2k_F) < f(V), with the threshold function f(V) = V²/(1 + 2V).

In the theorems, aa is a and vv is V; both are positive.
-/

open Real

namespace AcousticPlasmonOfTwoStackedElectron

/-- For a > 0, the squared ratio of the acoustic plasmon speed to the Fermi velocity, (c/v_F)² = (1 + a)²/(1 + 2a), exceeds 1 by a²/(1 + 2a). -/
theorem acoustic_speed_ratio_sq_sub_one (aa : ℝ) (haa : 0 < aa) :
    (1 + aa) ^ 2 / (1 + 2 * aa) - 1 = aa ^ 2 / (1 + 2 * aa) := by
  field_simp
  ring

/-- For a > 0, the squared speed ratio (c/v_F)² = (1 + a)²/(1 + 2a) is the sum of the capacitor term a/2 and the Fermi-sea term 3/4 + 1/(4(1 + 2a)). -/
theorem acoustic_speed_ratio_sq_eq_capacitor_add_fermi_sea_terms (aa : ℝ) (haa : 0 < aa) :
    (1 + aa) ^ 2 / (1 + 2 * aa) = aa / 2 + 3 / 4 + 1 / (4 * (1 + 2 * aa)) := by
  field_simp
  ring

/-- Doubling a coupling V > 0 multiplies the threshold function f(V) = V²/(1 + 2V) by the factor f(2V)/f(V) = 4(1 + 2V)/(1 + 4V). -/
theorem continuum_threshold_ratio_for_doubled_coupling (vv : ℝ) (hvv : 0 < vv) :
    (2 * vv) ^ 2 / (1 + 4 * vv) / (vv ^ 2 / (1 + 2 * vv)) = 4 * (1 + 2 * vv) / (1 + 4 * vv) := by
  field_simp
  ring

end AcousticPlasmonOfTwoStackedElectron
